import Mathlib

/-!
# Curvature of a film on a substrate at any thickness ratio, compared with Stoney's formula

A film (thickness h_f, biaxial modulus M_f, uniform equibiaxial misfit strain e) is bonded onto a substrate (h_s, M_s). Both are linearly elastic, the wide plate is unloaded, normals stay straight and normal, and strains are linear in displacements. Here hr = h_f/h_s and mr = M_f/M_s. Am, Bm, Dm are the integrals of 1, ζ, ζ² through the plate, weighted by modulus/M_s, where ζ is height above the interface divided by h_s. Force and moment balance give the curvature κ through Fx = κh_s/e = 6·mr·hr·(1+hr)/Dl, taken as given; px is the coefficient of mr in the denominator Dl. Rx is κ divided by Stoney's curvature 6e·mr·hr/h_s. Sbx is the mean film stress divided by M_f·e. For unequal principal curvatures, x and y are the principal elastic strains and nv is the common Poisson ratio of in-plane isotropic layers.
-/

open Real

namespace CurvatureOfAFilmOnA

/-- Twelve times the determinant Am·Dm − Bm² of the force and moment balance equals the polynomial Dl, the denominator of the curvature. -/
theorem balance_determinant_eq_curvature_denominator (hr mr Am Bm Dl Dm : ℝ) (hhr : 0 < hr) (hmr : 0 < mr) (eAm : Am = 1 + mr * hr)
    (eBm : Bm = (mr * hr ^ 2 - 1) / 2)
    (eDl : Dl = 1 + 4 * mr * hr + 6 * mr * hr ^ 2 + 4 * mr * hr ^ 3 + mr ^ 2 * hr ^ 4)
    (eDm : Dm = (1 + mr * hr ^ 3) / 3) :
    12 * (Am * Dm - Bm ^ 2) = Dl := by
  subst eDm eDl eBm eAm
  ring

/-- For equal moduli (mr = 1) the denominator of the curvature is (1 + hr)⁴, the fourth power of the total thickness in units of the substrate thickness. -/
theorem denominator_for_equal_moduli (hr : ℝ) (hhr : 0 < hr) :
    1 + 4 * 1 * hr + 6 * 1 * hr ^ 2 + 4 * 1 * hr ^ 3 + 1 ^ 2 * hr ^ 4 = (1 + hr) ^ 4 := by
  ring

/-- In the ratio (1 + hr)/Dl of the curvature to Stoney's curvature, the denominator exceeds the numerator by the signed amount hr·(4·mr − 1 + 6·mr·hr + 4·mr·hr² + mr²·hr³). -/
theorem stoney_ratio_denominator_minus_numerator (hr mr Dl : ℝ) (hhr : 0 < hr) (hmr : 0 < mr)
    (eDl : Dl = 1 + 4 * mr * hr + 6 * mr * hr ^ 2 + 4 * mr * hr ^ 3 + mr ^ 2 * hr ^ 4) :
    Dl - (1 + hr) = hr * (4 * mr - 1 + 6 * mr * hr + 4 * mr * hr ^ 2 + mr ^ 2 * hr ^ 3) := by
  subst eDl
  ring

/-- The ratio Rx/Sbx, which is the apparent stress from Stoney's formula divided by the mean film stress, equals (1 + hr)/(1 + mr·hr³). -/
theorem stoney_stress_over_mean_film_stress (hr mr Dl Rx Sbx : ℝ) (hhr : 0 < hr) (hmr : 0 < mr)
    (eDl : Dl = 1 + 4 * mr * hr + 6 * mr * hr ^ 2 + 4 * mr * hr ^ 3 + mr ^ 2 * hr ^ 4)
    (eRx : Rx = (1 + hr) / Dl) (eSbx : Sbx = (1 + mr * hr ^ 3) / Dl) :
    Rx / Sbx = (1 + hr) / (1 + mr * hr ^ 3) := by
  subst eSbx eRx eDl
  field_simp

/-- Exchanging film and substrate, that is, replacing hr by 1/hr and mr by 1/mr, multiplies the dimensionless curvature Fx by hr. -/
theorem curvature_under_exchange_of_layers (hr mr Dl Fx : ℝ) (hhr : 0 < hr) (hmr : 0 < mr)
    (eDl : Dl = 1 + 4 * mr * hr + 6 * mr * hr ^ 2 + 4 * mr * hr ^ 3 + mr ^ 2 * hr ^ 4)
    (eFx : Fx = 6 * mr * hr * (1 + hr) / Dl) :
    6 * (1 / mr) * (1 / hr) * (1 + 1 / hr) / (1 + 4 * (1 / mr) * (1 / hr) + 6 * (1 / mr) * (1 / hr) ^ 2 + 4 * (1 / mr) * (1 / hr) ^ 3 + (1 / mr) ^ 2 * (1 / hr) ^ 4) = hr * Fx := by
  subst eFx eDl
  field_simp
  ring

/-- As a polynomial in the modulus ratio, the denominator of the curvature is 1 + px·mr + hr⁴·mr², with px = 4·hr + 6·hr² + 4·hr³. -/
theorem denominator_quadratic_in_modulus_ratio (hr mr Dl px : ℝ) (hhr : 0 < hr) (hmr : 0 < mr)
    (eDl : Dl = 1 + 4 * mr * hr + 6 * mr * hr ^ 2 + 4 * mr * hr ^ 3 + mr ^ 2 * hr ^ 4)
    (epx : px = 4 * hr + 6 * hr ^ 2 + 4 * hr ^ 3) :
    Dl = 1 + px * mr + hr ^ 4 * mr ^ 2 := by
  subst epx eDl
  ring

/-- The ratio px²/hr⁴ of the two crossover modulus ratios px/hr⁴ and 1/px, at which neighbouring terms of 1 + px·mr + hr⁴·mr² are equal, is (4/hr + 6 + 4·hr)². -/
theorem ratio_of_modulus_crossovers (hr px : ℝ) (hhr : 0 < hr) (epx : px = 4 * hr + 6 * hr ^ 2 + 4 * hr ^ 3) :
    px ^ 2 / hr ^ 4 = (4 / hr + 6 + 4 * hr) ^ 2 := by
  subst epx
  field_simp

/-- The denominator of the curvature is the sum of the square (1 − mr·hr²)² and the term 4·mr·hr·(1 + hr)². -/
theorem denominator_as_square_plus_positive_term (hr mr Dl : ℝ) (hhr : 0 < hr) (hmr : 0 < mr)
    (eDl : Dl = 1 + 4 * mr * hr + 6 * mr * hr ^ 2 + 4 * mr * hr ^ 3 + mr ^ 2 * hr ^ 4) :
    Dl = (1 - mr * hr ^ 2) ^ 2 + 4 * mr * hr * (1 + hr) ^ 2 := by
  subst eDl
  ring

/-- The curvature times the total thickness per unit misfit, Fx·(1 + hr), equals 3/2 divided by 1 + (1 − mr·hr²)²/(4·mr·hr·(1 + hr)²). -/
theorem curvature_scaled_by_total_thickness (hr mr Dl Fx : ℝ) (hhr : 0 < hr) (hmr : 0 < mr)
    (hne : 1 + (1 - mr * hr ^ 2) ^ 2 / (4 * mr * hr * (1 + hr) ^ 2) ≠ 0)
    (eDl : Dl = 1 + 4 * mr * hr + 6 * mr * hr ^ 2 + 4 * mr * hr ^ 3 + mr ^ 2 * hr ^ 4)
    (eFx : Fx = 6 * mr * hr * (1 + hr) / Dl) :
    Fx * (1 + hr) = 3 / 2 / (1 + (1 - mr * hr ^ 2) ^ 2 / (4 * mr * hr * (1 + hr) ^ 2)) := by
  subst eFx eDl
  field_simp
  ring

/-- The plane-stress energy density divided by the biaxial modulus equals the squared half-sum of the principal strains plus (1 − nv)/(1 + nv) times their squared half-difference. It is stated for positive strains and a positive Poisson ratio. -/
theorem energy_density_in_half_sum_and_half_difference_of_strains (x y nv : ℝ) (hx : 0 < x) (hy : 0 < y) (hnv : 0 < nv) :
    (x ^ 2 + y ^ 2 + 2 * nv * x * y) / (2 * (1 + nv)) = ((x + y) / 2) ^ 2 + (1 - nv) / (1 + nv) * ((x - y) / 2) ^ 2 := by
  field_simp
  ring

/-- With ρ = (1 − nv)/(1 + nv), the weight of the squared half-difference of the strains in the energy density, 1/(1 + ρ) equals (1 + nv)/2 for a positive Poisson ratio. -/
theorem reciprocal_of_one_plus_strain_difference_weight (nv : ℝ) (hnv : 0 < nv) (hne : 1 + (1 - nv) / (1 + nv) ≠ 0) :
    1 / (1 + (1 - nv) / (1 + nv)) = (1 + nv) / 2 := by
  field_simp
  ring

end CurvatureOfAFilmOnA
